import Mathlib

/-!
# Coincidence loss in a single-particle counter

Particles cross the sensing zone of a counter as a Poisson process with constant arrival rate lam. Each particle holds the signal above the threshold for the same time th, starting at its arrival. Overlapping pulses merge, and each upward crossing of the threshold gives one count. The mean count rate is then lam · exp(−lam · th).

x = lam · th is the mean number of arrivals during the time th, so x · exp(−x) is the mean count rate multiplied by th.

For a sample diluted by the factor D with particle-free liquid, at unchanged flow and th, w is the count rate after dilution divided by the count rate before it. The value of x in the undiluted sample is then D/(D − 1) · log(D · w), where log is the natural logarithm.
-/

open Real

namespace CoincidenceLossInASingleParticle

/-- The derivative of the mean count rate with respect to the arrival rate, at fixed th, is (1 − lam · th) · exp(−lam · th). -/
theorem deriv_count_rate_wrt_arrival_rate (lam th : ℝ) (hlam : 0 < lam) (hth : 0 < th) :
    deriv (fun lam ↦ lam * exp ((-lam) * th)) lam = (1 - lam * th) * exp ((-lam) * th) := by
  have hder : HasDerivAt (fun lam ↦ lam * exp ((-lam) * th)) _ lam :=
    (hasDerivAt_id' _).fun_mul ((hasDerivAt_id' _).fun_neg.mul_const th).exp
  rw [hder.deriv]
  ring

/-- At fixed th, the logarithmic derivative of the mean count rate with respect to x, d ln(count rate)/d ln x, is 1 − x. -/
theorem log_deriv_count_rate_eq_one_sub_x (x : ℝ) (hx : 0 < x) :
    x * deriv (fun x ↦ log (x * exp (-x))) x = 1 - x := by
  have hder : HasDerivAt (fun x ↦ log (x * exp (-x))) _ x :=
    ((hasDerivAt_id' _).fun_mul (hasDerivAt_id' _).fun_neg.exp).log (by positivity)
  rw [hder.deriv]
  field_simp
  ring

/-- At fixed D, the derivative of the undiluted sample's x, as calculated from the count-rate ratio w, with respect to ln w is D/(D − 1). -/
theorem deriv_undiluted_x_wrt_log_rate_ratio (w D : ℝ) (hw : 0 < w) (hD : 0 < D) (hne : D - 1 ≠ 0) :
    w * deriv (fun w ↦ D / (D - 1) * log (D * w)) w = D / (D - 1) := by
  have hder : HasDerivAt (fun w ↦ D / (D - 1) * log (D * w)) _ w :=
    (((hasDerivAt_id' _).const_mul D).log (by positivity)).const_mul (D / (D - 1))
  rw [hder.deriv]
  field_simp

end CoincidenceLossInASingleParticle
